import Mathlib

/-!
# Singlet and triplet energies relative to the quintet in a d⁶ model of Fe²⁺

An Fe²⁺ ion on an octahedral site is modelled as six electrons in five d orbitals, with crystal-field splitting Δ > 0 between t₂g and e_g, one exchange integral J > 0 for all orbital pairs, and no spin–orbit coupling. The variable x is Δ/J. Energies are in units of J, with a common constant dropped.

The following results for x ≥ 2 are taken as given. The lowest quintet has energy 2x − 5. The lowest triplet has energy et = 2x + 1/2 − √((x + 1/2)² + 2). The lowest singlet energy is the lowest eigenvalue of the symmetric tridiagonal 3×3 matrix with diagonal 3, 6 + 2x, 5 + 4x and off-diagonal elements √6, 2√2. Subtracting the quintet energy turns this diagonal into 8 − 2x, 11, 10 + 2x; the resulting determinant vanishes at the singlet–quintet crossing.
-/

open Real

namespace SingletAndTripletEnergiesRelativeTo

/-- The expanded determinant of the singlet matrix with the quintet energy subtracted from its diagonal, (8 − 2x)[11(10 + 2x) − 8] − 6(10 + 2x), equals −4(11x² + 10x − 189). -/
theorem shifted_singlet_determinant_as_quadratic (x : ℝ) (hx : 0 < x) :
    (8 - 2 * x) * (11 * (10 + 2 * x) - 8) - 6 * (10 + 2 * x) = (-4) * (11 * x ^ 2 + 10 * x - 189) := by
  ring

/-- The triplet energy et minus the quintet energy 2x − 5 equals 11/2 − √((x + 1/2)² + 2), in units of J. -/
theorem triplet_minus_quintet_energy (x et : ℝ) (hx : 0 < x) (eet : et = 2 * x + 1 / 2 - √((x + 1 / 2) ^ 2 + 2)) :
    et - (2 * x - 5) = 11 / 2 - √((x + 1 / 2) ^ 2 + 2) := by
  subst eet
  ring

end SingletAndTripletEnergiesRelativeTo
